import Mathlib

/-!
# Pivot algorithm for lattice walks: algebraic steps for bond relaxation and acceptance

A walk on the simple cubic lattice has Ns bonds. A pivot move picks one of the sites 0, …, Ns − 1 uniformly and proposes applying a random matrix g, from the cube's 48 symmetries, to all later bonds. The mean of g is assumed to be (1 − cs) times the identity.

For the ideal walk, every proposal is accepted. For two bonds whose indices differ by ms, the pivot falls between them with probability ms/Ns, multiplying their scalar product on average by 1 − cs; otherwise the product is unchanged. The resulting mean factor is the one-move eigenvalue for separation ms, which runs from 1 to Ns − 1.

For the self-avoiding walk, only self-avoiding proposals are accepted, and x is the mean acceptance with g uniform over all 48 matrices, including the always accepted identity. The theorems treat Ns, cs, ms and x as positive reals.
-/

open Real

namespace PivotAlgorithmForLatticeWalksAlgebraic

/-- The factor 1 with weight 1 − ms/Ns and the factor 1 − cs with weight ms/Ns average to 1 − cs·ms/Ns, the eigenvalue for a product of bonds at separation ms. -/
theorem bond_product_mean_factor (Ns cs ms : ℝ) (hNs : 0 < Ns) (hcs : 0 < cs) (hms : 0 < ms) :
    1 - ms / Ns + ms / Ns * (1 - cs) = 1 - cs * ms / Ns := by
  ring

/-- The eigenvalues 1 − cs/Ns and 1 − cs·(Ns − 1)/Ns, for bond separations 1 and Ns − 1, add up to 2 − cs. -/
theorem first_and_last_eigenvalue_sum (Ns cs : ℝ) (hNs : 0 < Ns) (hcs : 0 < cs) :
    1 - cs / Ns + (1 - cs * (Ns - 1) / Ns) = 2 - cs := by
  field_simp
  ring

/-- Acceptance 1 for the identity, with weight 1/48, and acceptance (48x − 1)/47 for the other matrices, with weight 47/48, combine to the mean acceptance x. -/
theorem nonidentity_acceptance_recovers_mean_acceptance (x : ℝ) (hx : 0 < x) :
    1 / 48 + 47 / 48 * ((48 * x - 1) / 47) = x := by
  ring

end PivotAlgorithmForLatticeWalksAlgebraic
